import Mathlib

/-!
# Hole velocity at the source barrier of a saturated fin pFET

Holes flow steadily along z from source to drain in a saturated fin pFET. From the barrier top z = 0 to the critical length l their potential energy is flat; no hole returns from beyond l. Over dz, a fraction dz/lam of each of the two opposite streams is turned back, where lam is the backscattering length. Both streams have the mean speed vT, the thermal injection velocity of half a Maxwellian. J is the net flux in holes per unit time.

The mean velocity at the barrier top is called vs, vl or vm when written through the mobility mob, through lam, or through the transport mass m and momentum relaxation time tau. The Einstein relation links mobility and diffusion coefficient; vth = kT/q is the thermal voltage and th = kT the thermal energy. Bm is the ballistic ratio, vm divided by the injection velocity √(2·th/(π·m)).
-/

open Real

namespace HoleVelocityAtTheSourceBarrier

/-- For the linear hole line density in the critical region, minus the net flux divided by the density slope, which is the diffusion coefficient in Fick's law, equals vT·lam/2. -/
theorem diffusion_coefficient_from_density_slope (l lam vT z J : ℝ) (hl : 0 < l) (hlam : 0 < lam) (hvT : 0 < vT) (hz : 0 < z) (hJ : 0 < J)
    (hne : deriv (fun z ↦ J / vT * (1 + 2 * (l - z) / lam)) z ≠ 0) :
    (-J) / deriv (fun z ↦ J / vT * (1 + 2 * (l - z) / lam)) z = vT * lam / 2 := by
  have hder : HasDerivAt (fun z ↦ J / vT * (1 + 2 * (l - z) / lam)) _ z :=
    (((((hasDerivAt_id' _).const_sub l).const_mul 2).div_const lam).const_add 1).const_mul (J / vT)
  rw [hder.deriv]
  field_simp

/-- The net flux divided by the hole line density at the barrier top equals 1/(1/vT + l/D), where D = vT·lam/2 is the diffusion coefficient. -/
theorem barrier_top_velocity_from_injection_and_diffusion (l lam vT J : ℝ) (hl : 0 < l) (hlam : 0 < lam) (hvT : 0 < vT) (hJ : 0 < J) :
    J / ((J * (1 + l / lam) + J * l / lam) / vT) = 1 / (1 / vT + l / (vT * lam / 2)) := by
  field_simp
  ring

/-- At fixed injection velocity, critical length and thermal voltage, the derivative of the logarithm of the barrier-top velocity with respect to the logarithm of the mobility equals one minus the ballistic ratio vs/vT. -/
theorem velocity_sensitivity_to_mobility (l vT mob vth vs : ℝ) (hl : 0 < l) (hvT : 0 < vT) (hmob : 0 < mob) (hvth : 0 < vth)
    (evs : vs = 1 / (1 / vT + l / (mob * vth))) :
    mob * deriv (fun mob ↦ 1 / (1 / vT + l / (mob * vth))) mob / vs = 1 - vs / vT := by
  subst evs
  have hder : HasDerivAt (fun mob ↦ 1 / (1 / vT + l / (mob * vth))) _ mob :=
    (hasDerivAt_const _ 1).fun_div (((hasDerivAt_const _ l).fun_div ((hasDerivAt_id' _).mul_const vth) (by positivity)).const_add (1 / vT)) (by positivity)
  rw [hder.deriv]
  field_simp
  ring

/-- At fixed injection velocity and critical length, the derivative of the logarithm of the barrier-top velocity with respect to the logarithm of the backscattering length equals one minus the ballistic ratio vl/vT. -/
theorem velocity_sensitivity_to_backscattering_length (l lam vT vl : ℝ) (hl : 0 < l) (hlam : 0 < lam) (hvT : 0 < vT)
    (evl : vl = vT * lam / (lam + 2 * l)) :
    lam * deriv (fun lam ↦ vT * lam / (lam + 2 * l)) lam / vl = 1 - vl / vT := by
  subst evl
  have hder : HasDerivAt (fun lam ↦ vT * lam / (lam + 2 * l)) _ lam :=
    ((hasDerivAt_id' _).const_mul vT).fun_div ((hasDerivAt_id' _).add_const (2 * l)) (by positivity)
  rw [hder.deriv]
  field_simp

/-- At fixed transport mass, thermal energy and critical length, the derivative of the logarithm of the barrier-top velocity with respect to the logarithm of the momentum relaxation time equals one minus the ballistic ratio Bm. -/
theorem velocity_sensitivity_to_relaxation_time (m th l tau vm Bm : ℝ) (hm : 0 < m) (hth : 0 < th) (hl : 0 < l) (htau : 0 < tau)
    (evm : vm = 1 / (√(π * m / (2 * th)) + l * m / (th * tau)))
    (eBm : Bm = vm * √(π * m / (2 * th))) :
    tau * deriv (fun tau ↦ 1 / (√(π * m / (2 * th)) + l * m / (th * tau))) tau / vm = 1 - Bm := by
  subst eBm evm
  have hder : HasDerivAt (fun tau ↦ 1 / (√(π * m / (2 * th)) + l * m / (th * tau))) _ tau :=
    (hasDerivAt_const _ 1).fun_div (((hasDerivAt_const _ (l * m)).fun_div ((hasDerivAt_id' _).const_mul th) (by positivity)).const_add (√(π * m / (2 * th)))) (by positivity)
  rw [hder.deriv]
  field_simp
  ring

end HoleVelocityAtTheSourceBarrier
